import Mathlib

/-!
# Etching of silicon by atomic fluorine: surface reaction and diffusion in series

Atomic fluorine etches silicon after diffusing steadily, with diffusivity DD, through a stagnant layer of thickness dd. The fluorine density is nn in the well-mixed gas and nn(1 + kk·zz/DD)/(1 + kk·dd/DD) at height zz above the surface. The surface consumes a flux kk times the adjacent density, with kk ∝ exp(−βE), β = 1/(k_B·T) and activation energy E; nn and DD/dd are independent of temperature.

At three temperatures T₁ < T₂ < T₃, equally spaced by Δ in β, the reciprocal etch rates are y₁ = AA + BB·qq, y₂ = AA + BB, y₃ = AA + BB/qq. Here qq = exp(EΔ), AA = sN·dd/(nn·DD) and BB = sN/(nn·k₂), where k₂ is kk at T₂ and sN is the number of fluorine atoms spent per unit volume of solid. The Damköhler number at T₂ is aa = k₂·dd/DD.
-/

open Real

namespace EtchingOfSiliconByAtomicFluorine

/-- For the linear density profile, the diffusive flux toward the surface, DD times the derivative of the density with respect to zz, equals nn divided by the sum of the surface resistance 1/kk and the transport resistance dd/DD. -/
theorem diffusive_flux_eq_density_div_series_resistance (zz dd DD kk nn : ℝ) (hzz : 0 < zz) (hdd : 0 < dd) (hDD : 0 < DD) (hkk : 0 < kk)
    (hnn : 0 < nn) :
    DD * deriv (fun zz ↦ nn * (1 + kk * zz / DD) / (1 + kk * dd / DD)) zz = nn / (1 / kk + dd / DD) := by
  have hder : HasDerivAt (fun zz ↦ nn * (1 + kk * zz / DD) / (1 + kk * dd / DD)) _ zz :=
    (((((hasDerivAt_id' _).const_mul kk).div_const DD).const_add 1).const_mul nn).div_const (1 + kk * dd / DD)
  rw [hder.deriv]
  field_simp

/-- The flux consumed by the surface, kk times the value of the density profile at height zero, equals nn/(1/kk + dd/DD). -/
theorem surface_consumption_eq_density_div_series_resistance (dd DD kk nn : ℝ) (hdd : 0 < dd) (hDD : 0 < DD) (hkk : 0 < kk) (hnn : 0 < nn) :
    kk * (nn * (1 + kk * 0 / DD) / (1 + kk * dd / DD)) = nn / (1 / kk + dd / DD) := by
  field_simp
  ring

/-- The second difference y₁ − 2y₂ + y₃ of the three reciprocal etch rates equals BB·(qq − 1)²/qq, which does not contain the transport term AA. -/
theorem second_difference_of_reciprocal_rates (AA BB qq : ℝ) (hAA : 0 < AA) (hBB : 0 < BB) (hqq : 0 < qq) :
    AA + BB * qq - 2 * (AA + BB) + (AA + BB / qq) = BB * (qq - 1) ^ 2 / qq := by
  field_simp
  ring

/-- The product of the first and third reciprocal etch rates minus the square of the middle one, y₁y₃ − y₂², equals AA·BB·(qq − 1)²/qq. -/
theorem outer_product_minus_middle_square_of_reciprocal_rates (AA BB qq : ℝ) (hAA : 0 < AA) (hBB : 0 < BB) (hqq : 0 < qq) :
    (AA + BB * qq) * (AA + BB / qq) - (AA + BB) ^ 2 = AA * BB * (qq - 1) ^ 2 / qq := by
  field_simp
  ring

/-- Let ρ = (1 + aa)/(1 + aa/2), the factor by which the etch rate at T₂ rises when the layer thickness is halved. For ρ ≠ 2, the Damköhler number is recovered as aa = 2(ρ − 1)/(2 − ρ). -/
theorem damkohler_number_from_rate_ratio_on_halving_layer (aa : ℝ) (haa : 0 < aa) (hne : 2 - (1 + aa) / (1 + aa / 2) ≠ 0) :
    2 * ((1 + aa) / (1 + aa / 2) - 1) / (2 - (1 + aa) / (1 + aa / 2)) = aa := by
  field_simp
  ring

end EtchingOfSiliconByAtomicFluorine
